# A plane wave has the periodicity of a crystal lattice exactly when its wave vector is a reciprocal lattice vector

A plane-wave electronic-structure calculation for a crystal starts from the cell vectors, written here as the columns of a matrix $A$. The reciprocal basis is then $B = 2\pi (A^{-1})^T$, and the program lists the wave vectors $g = Bk$, with $k$ a vector of integers, up to some cutoff. The list should contain only waves that repeat from cell to cell, and before the cutoff is applied it should miss none of them. For invertible $A$, in any finite dimension, both properties are proved below. They concern single plane waves; whether every periodic function can be expanded in them is a separate question of Fourier analysis.

## Lattice, reciprocal basis and plane wave

```lean
import Mathlib

open Matrix

namespace ReciprocalLattice

noncomputable section

variable {ι : Type*} [Fintype ι] [DecidableEq ι]
```

The first line loads the mathematical library Mathlib. The symbol `ι` stands for a finite set of $n$ labels, with $n = 3$ for an ordinary crystal. A real vector is a function `ι → ℝ`, which gives one number for each label. The same labels number the Cartesian components and the cell vectors, so there are as many cell vectors as dimensions. A slab with two periodic directions in three-dimensional space is therefore not covered.

```lean
/-- The combination `A m` of the columns of `A` with integer coefficients `m`. For an invertible
`A`, it is a vector of the lattice that has these columns as primitive vectors. -/
def latticeVector (A : Matrix ι ι ℝ) (m : ι → ℤ) : ι → ℝ :=
  A *ᵥ (fun i => (m i : ℝ))
```

This is the lattice vector $Am = \sum_j m_j a_j$, where $a_j$ is column $j$ of $A$ and $m$ is a vector of integers. The sign `*ᵥ` means matrix times vector, and `(m i : ℝ)` reads the integer $m_i$ as a real number. When $A$ is invertible, these vectors form a lattice, and the columns of $A$ are primitive vectors of it.

```lean
/-- The reciprocal basis `2π (A⁻¹)ᵀ` of an invertible matrix `A` of primitive vectors;
the reciprocal vectors are its columns. -/
def reciprocalBasis (A : Matrix ι ι ℝ) : Matrix ι ι ℝ :=
  (2 * Real.pi) • (A⁻¹)ᵀ
```

This is $B = 2\pi (A^{-1})^T$, with columns $b_j$. The factor $2\pi$ is included, as is usual in solid-state physics. Lean assigns a value to `A⁻¹` even when $A$ is singular, so a theorem that needs a true inverse has to assume that $A$ is invertible or derive this from its other hypotheses.

```lean
/-- The plane wave `exp(i g·r)` with wave vector `g` at the point `r`. -/
def planeWave (g r : ι → ℝ) : ℂ :=
  Complex.exp (Complex.I * ((g ⬝ᵥ r : ℝ) : ℂ))
```

This is $e^{i g\cdot r}$ with amplitude one. The sign `⬝ᵥ` is the ordinary dot product of Cartesian components, and the outer `ℂ` reads the real phase as a complex number.

## Duality of the two bases

```lean
/-- For an invertible `A`, the primitive and reciprocal vectors are dual:
`a_i · b_j` is `2π` for `i = j` and zero otherwise. -/
theorem transpose_mul_reciprocalBasis {A : Matrix ι ι ℝ} (hA : IsUnit A.det) :
    Aᵀ * reciprocalBasis A = (2 * Real.pi) • (1 : Matrix ι ι ℝ) := by
  rw [reciprocalBasis, Matrix.mul_smul, ← Matrix.transpose_mul,
    Matrix.nonsing_inv_mul A hA, Matrix.transpose_one]
```

In a theorem, the variables and assumptions stand in brackets after the name, and the claim follows the first colon outside these brackets; the proof follows `:= by`. Here `hA : IsUnit A.det` says that $\det A$ is invertible, which for a real number means nonzero. Physically, the cell has a nonzero volume. The claim is $A^T B = 2\pi\,\mathbb 1$, whose entry $(i,j)$ reads $a_i\cdot b_j = 2\pi\delta_{ij}$. By hand,

$$A^T B = 2\pi A^T (A^{-1})^T = 2\pi (A^{-1}A)^T = 2\pi\,\mathbb 1 .$$

The tactic `rw` rewrites the goal with one known equation after another, and its list follows this line.

```lean
/-- The duality relation determines the reciprocal basis: any `C` whose columns satisfy
`a_i · c_j = 2π δ_ij` is the reciprocal basis of `A`. -/
theorem eq_reciprocalBasis_of_dual {A C : Matrix ι ι ℝ}
    (h : Aᵀ * C = (2 * Real.pi) • (1 : Matrix ι ι ℝ)) : C = reciprocalBasis A := by
  -- duality already forces the primitive vectors to be independent
  have hA : IsUnit A.det := by
    rw [isUnit_iff_ne_zero]
    intro h0
    have hd := congrArg Matrix.det h
    rw [Matrix.det_mul, Matrix.det_transpose, h0, zero_mul, Matrix.det_smul,
      Matrix.det_one, mul_one] at hd
    exact pow_ne_zero _ Real.two_pi_pos.ne' hd.symm
  calc C = (A * A⁻¹)ᵀ * C := by
        rw [Matrix.mul_nonsing_inv A hA, Matrix.transpose_one, Matrix.one_mul]
    _ = (A⁻¹)ᵀ * (Aᵀ * C) := by rw [Matrix.transpose_mul, Matrix.mul_assoc]
    _ = reciprocalBasis A := by
        rw [h, Matrix.mul_smul, Matrix.mul_one, reciprocalBasis]
```

Conversely, any matrix $C$ with $A^T C = 2\pi\,\mathbb 1$ equals $B$. Invertibility is not assumed here, because it follows: taking determinants gives $\det A\,\det C = (2\pi)^n \neq 0$, so $\det A$ cannot vanish. Then

$$C = (AA^{-1})^T C = (A^{-1})^T (A^T C) = 2\pi (A^{-1})^T = B .$$

The `have hA` block is the determinant argument, and the `calc` block is the displayed chain.

```lean
/-- For an invertible `A`, the scalar product of a vector with reciprocal coordinates `x` and
a vector with direct coordinates `y` is `2π x·y`. -/
theorem reciprocal_dot_direct {A : Matrix ι ι ℝ} (hA : IsUnit A.det) (x y : ι → ℝ) :
    (reciprocalBasis A *ᵥ x) ⬝ᵥ (A *ᵥ y) = 2 * Real.pi * (x ⬝ᵥ y) := by
  rw [Matrix.dotProduct_mulVec, ← Matrix.mulVec_transpose, Matrix.mulVec_mulVec,
    transpose_mul_reciprocalBasis hA, Matrix.smul_mulVec, Matrix.one_mulVec,
    smul_dotProduct, smul_eq_mul]
```

Let $x$ be coordinates in the reciprocal basis and $y$ coordinates in the direct basis. Moving $A$ to the other side of the dot product and using duality gives

$$(Bx)\cdot(Ay) = (A^T B x)\cdot y = 2\pi\, x\cdot y .$$

The cell geometry drops out of the phase, even for a skewed cell.

## From phases to wave vectors

```lean
omit [DecidableEq ι] in
/-- A plane wave equals one at `r` exactly when its phase `g·r` is an integer multiple
of `2π`. -/
theorem planeWave_eq_one_iff (g r : ι → ℝ) :
    planeWave g r = 1 ↔ ∃ N : ℤ, g ⬝ᵥ r = N * (2 * Real.pi) := by
  rw [planeWave, Complex.exp_eq_one_iff]
  constructor
  · rintro ⟨N, h⟩
    refine ⟨N, Complex.ofReal_injective ?_⟩
    apply mul_left_cancel₀ Complex.I_ne_zero
    push_cast
    linear_combination h
  · rintro ⟨N, h⟩
    refine ⟨N, ?_⟩
    rw [h]
    push_cast
    ring
```

The wave equals one at $r$ exactly when $g\cdot r = 2\pi N$ for some integer $N$; the sign `↔` means "if and only if" and `∃` means "there exists". Mathlib supplies the fact that $e^z = 1$ exactly when $z = 2\pi i N$. With $z = i\,g\cdot r$, the first half of the proof cancels $i$ and returns from complex to real numbers. The second half inserts $g\cdot r = 2\pi N$ and checks the resulting identity.

```lean
/-- For an invertible `A`, a plane wave that equals one at each primitive vector has
a reciprocal lattice vector as its wave vector. -/
theorem mem_reciprocal_of_primitive {A : Matrix ι ι ℝ} (hA : IsUnit A.det) (g : ι → ℝ)
    (h : ∀ j, planeWave g (fun i => A i j) = 1) :
    ∃ k : ι → ℤ, g = latticeVector (reciprocalBasis A) k := by
  -- the integers counting the phase along each primitive vector
  choose k hk using fun j => (planeWave_eq_one_iff g (fun i => A i j)).1 (h j)
  have hT : Aᵀ *ᵥ g = (2 * Real.pi) • (fun j => (k j : ℝ)) := by
    ext j
    change (fun i => A i j) ⬝ᵥ g = 2 * Real.pi * (k j : ℝ)
    rw [dotProduct_comm, hk j]
    ring
  -- the wave vector is recovered from its projections
  have hg : reciprocalBasis A *ᵥ (Aᵀ *ᵥ g) = (2 * Real.pi) • g := by
    rw [Matrix.mulVec_mulVec, reciprocalBasis, Matrix.smul_mul, ← Matrix.transpose_mul,
      Matrix.mul_nonsing_inv A hA, Matrix.transpose_one, Matrix.smul_mulVec,
      Matrix.one_mulVec]
  rw [hT, Matrix.mulVec_smul] at hg
  refine ⟨k, ?_⟩
  funext i
  have hi := congrFun hg i
  simp only [Pi.smul_apply, smul_eq_mul] at hi
  exact (mul_left_cancel₀ Real.two_pi_pos.ne' hi).symm
```

The assumption `h` asks for the value one only at the $n$ primitive vectors, since `fun i => A i j` is column $a_j$. That is enough to fix the form of $g$. By the previous theorem there are integers $k_j$ with $a_j\cdot g = 2\pi k_j$, or together

$$A^T g = 2\pi k .$$

A vector can be recovered from these projections:

$$B(A^T g) = 2\pi (A^{-1})^T A^T g = 2\pi (AA^{-1})^T g = 2\pi g .$$

Inserting the first equation into the second gives $2\pi Bk = 2\pi g$, hence $g = Bk$.

In the proof, `choose` collects the integers $k_j$ into one vector, `hT` is the first equation and `hg` the second. The last lines cancel $2\pi$ component by component.

```lean
/-- For an invertible `A`, the plane wave `exp(i g·r)` equals one at every lattice vector
if and only if `g` is an integer combination of the reciprocal basis vectors. -/
theorem planeWave_one_on_lattice_iff {A : Matrix ι ι ℝ} (hA : IsUnit A.det) (g : ι → ℝ) :
    (∀ m : ι → ℤ, planeWave g (latticeVector A m) = 1) ↔
      ∃ k : ι → ℤ, g = latticeVector (reciprocalBasis A) k := by
  constructor
  · intro h
    apply mem_reciprocal_of_primitive hA g
    intro j
    -- a primitive vector is the lattice vector with a single unit coordinate
    have hj : latticeVector A (Pi.single j 1) = fun i => A i j := by
      ext i
      simp [latticeVector, Matrix.mulVec, dotProduct, Pi.single_apply]
    rw [← hj]
    exact h _
  · rintro ⟨k, rfl⟩ m
    rw [planeWave_eq_one_iff]
    refine ⟨∑ i, k i * m i, ?_⟩
    unfold latticeVector
    rw [reciprocal_dot_direct hA]
    simp only [dotProduct]
    push_cast
    ring
```

This is the central statement: $e^{i g\cdot(Am)} = 1$ for every integer vector $m$ if and only if $g = Bk$ for some integer vector $k$. The reciprocal lattice vector is written `latticeVector (reciprocalBasis A) k`, the same construction as before applied to $B$.

From left to right, a wave that equals one on the whole lattice equals one at each $a_j$, and the previous theorem applies. Here `Pi.single j 1` is the integer vector with a one in place $j$ and zeros elsewhere, and `hj` confirms that it produces $a_j$.

From right to left, put $g = Bk$. Then

$$g\cdot(Am) = (Bk)\cdot(Am) = 2\pi \sum_i k_i m_i ,$$

and the sum is an integer, so the wave equals one. The proof supplies this sum as the required $N$.

In one dimension $A$ is a single number $a \neq 0$ and $B = 2\pi/a$. The condition at the one primitive vector is $e^{iga} = 1$, so $g = 2\pi k/a$. These are the familiar wave numbers of waves that fit a whole number of wavelengths into the cell, together with the constant wave $k = 0$.

## Periodicity, double reciprocal and cell volumes

```lean
/-- For an invertible `A`, a plane wave is unchanged by all lattice translations if and only if
its wave vector is a reciprocal lattice vector. -/
theorem planeWave_periodic_iff {A : Matrix ι ι ℝ} (hA : IsUnit A.det) (g : ι → ℝ) :
    (∀ (r : ι → ℝ) (m : ι → ℤ), planeWave g (r + latticeVector A m) = planeWave g r) ↔
      ∃ k : ι → ℤ, g = latticeVector (reciprocalBasis A) k := by
  -- a translation multiplies the wave by its value at the translation vector
  have hadd : ∀ r s : ι → ℝ, planeWave g (r + s) = planeWave g r * planeWave g s := by
    intro r s
    simp only [planeWave]
    rw [dotProduct_add, Complex.ofReal_add, mul_add, Complex.exp_add]
  have hzero : planeWave g 0 = 1 := by simp [planeWave]
  rw [← planeWave_one_on_lattice_iff hA g]
  constructor
  · intro h m
    have h0 := h 0 m
    rwa [zero_add, hzero] at h0
  · intro h r m
    rw [hadd, h m, mul_one]
```

Now the wave is compared at $r$ and at $r + Am$, for every point $r$ and every lattice translation. The exponential turns a sum into a product:

$$e^{i g\cdot(r+Am)} = e^{i g\cdot r}\, e^{i g\cdot(Am)} .$$

If the wave is periodic, setting $r = 0$ shows that the last factor is one for every $m$. If that factor is always one, the wave is periodic. The periodic waves are thus the ones found in the central statement. In the proof, `hadd` is the product rule and `hzero` the value one at the origin.

This is the property that the list of wave vectors in the opening calculation relies on. A Bloch orbital is a phase factor times a cell-periodic function, and the plane waves available for the periodic part are those with $g = Bk$.

```lean
/-- For an invertible `A`, the reciprocal of the reciprocal basis is the original basis. -/
theorem reciprocalBasis_reciprocalBasis {A : Matrix ι ι ℝ} (hA : IsUnit A.det) :
    reciprocalBasis (reciprocalBasis A) = A := by
  have h := congrArg Matrix.transpose (transpose_mul_reciprocalBasis hA)
  rw [Matrix.transpose_mul, Matrix.transpose_transpose, Matrix.transpose_smul,
    Matrix.transpose_one] at h
  exact (eq_reciprocalBasis_of_dual h).symm
```

Transposing $A^T B = 2\pi\,\mathbb 1$ gives $B^T A = 2\pi\,\mathbb 1$. This is the duality relation with $B$ as the direct basis and $A$ as its partner. Since duality determines the partner, $A$ is the reciprocal basis of $B$. The proof transposes the relation with `congrArg` and then applies the uniqueness theorem.

```lean
/-- For an invertible `A`, the determinants (signed cell volumes) of the direct and reciprocal
bases multiply to `(2π)ⁿ`, with `n` the dimension. -/
theorem det_mul_det_reciprocalBasis {A : Matrix ι ι ℝ} (hA : IsUnit A.det) :
    A.det * (reciprocalBasis A).det = (2 * Real.pi) ^ Fintype.card ι := by
  have h := congrArg Matrix.det (transpose_mul_reciprocalBasis hA)
  rwa [Matrix.det_mul, Matrix.det_transpose, Matrix.det_smul, Matrix.det_one, mul_one] at h

end

end ReciprocalLattice
```

Taking determinants of $A^T B = 2\pi\,\mathbb 1$ gives

$$\det A\,\det B = (2\pi)^n ,$$

where `Fintype.card ι` is the number of labels $n$. The determinants are signed volumes, so the two bases have the same handedness. In absolute value, the reciprocal cell has volume $(2\pi)^n/|\det A|$: doubling the volume of the direct cell halves that of the reciprocal cell.

```lean
#print axioms ReciprocalLattice.planeWave_periodic_iff
#print axioms ReciprocalLattice.reciprocalBasis_reciprocalBasis
#print axioms ReciprocalLattice.det_mul_det_reciprocalBasis
```

```
'ReciprocalLattice.planeWave_periodic_iff' depends on axioms: [propext, Classical.choice, Quot.sound]
'ReciprocalLattice.reciprocalBasis_reciprocalBasis' depends on axioms: [propext, Classical.choice, Quot.sound]
'ReciprocalLattice.det_mul_det_reciprocalBasis' depends on axioms: [propext, Classical.choice, Quot.sound]
```
